import Mathlib

/-!
# Identities for Newton iteration on the charge neutrality equation of a doped semiconductor

A uniform semiconductor in equilibrium has intrinsic density nᵢ, fully ionised donors of density N and Boltzmann statistics. Let u = ψ/V_T be the potential, measured from the intrinsic level, in units of the thermal voltage V_T, and let b = N/(2nᵢ) > 0. Charge neutrality reads sinh u − b = 0, with root u* = arsinh b.

Undamped Newton iteration maps u to u − (sinh u − b)/cosh u. The dimensionless error is x = u − u*, and exp(x) − 1 is the relative error of the electron density. For x > 0, the expression x − 1 + exp(−x) is an upper bound on the next error.

Logarithmic damping replaces a Newton correction Δ by sign(Δ) ln(1 + |Δ|). Starting from u = 0, the first damped iterate is ln(1 + b), where the Newton correction is b²/(b² + 2b + 2). The theorems take these facts as background.
-/

open Real

namespace IdentitiesForNewtonIterationOnThe

/-- For u > 0 and b > 0, the downward Newton step, the residual sinh u − b divided by its nonzero derivative with respect to u, equals tanh u − b/cosh u. -/
theorem newton_step_eq_tanh_sub_doping_div_cosh (u b : ℝ) (hu : 0 < u) (hb : 0 < b) (hne : deriv (fun u ↦ sinh u - b) u ≠ 0) :
    (sinh u - b) / deriv (fun u ↦ sinh u - b) u = tanh u - b / cosh u := by
  have hder : HasDerivAt (fun u ↦ sinh u - b) _ u :=
    (hasDerivAt_id' _).sinh.sub_const b
  rw [hder.deriv]
  rw [Real.tanh_eq_sinh_div_cosh]
  field_simp

/-- For u > 0 and b > 0, the derivative of the Newton map with respect to u equals tanh u times the downward step (sinh u − b)/cosh u. -/
theorem deriv_newton_map_eq_tanh_mul_step (u b : ℝ) (hu : 0 < u) (hb : 0 < b) :
    deriv (fun u ↦ u - (sinh u - b) / cosh u) u = tanh u * (sinh u - b) / cosh u := by
  have hder : HasDerivAt (fun u ↦ u - (sinh u - b) / cosh u) _ u :=
    (hasDerivAt_id' _).fun_sub (((hasDerivAt_id' _).sinh.sub_const b).fun_div (hasDerivAt_id' _).cosh (by positivity))
  rw [hder.deriv]
  simp only [Real.sinh_eq, Real.cosh_eq, Real.tanh_eq_sinh_div_cosh]
  field_simp
  ring

/-- For x > 0, the relative density error evaluated at x − 1 + exp(−x), minus 1/e times the relative density error at x, equals exp(x − 1)·[exp(t) − 1 − (e − 1)t], where t = exp(−x) and e = exp(1). -/
theorem density_error_bound_difference_factorises (x : ℝ) (hx : 0 < x) :
    exp (x - 1 + exp (-x)) - 1 - (exp x - 1) / exp 1 = exp (x - 1) * (exp (exp (-x)) - 1 - (exp 1 - 1) * exp (-x)) := by
  simp only [Real.exp_add, Real.exp_sub, Real.exp_neg]
  field_simp
  ring

/-- For b > 0, the product of the factors 1 + Δ for the first two corrections of the damped iteration, Δ = b and Δ = b²/(b² + 2b + 2), equals 2b + 2/(b² + 2b + 2). -/
theorem product_of_first_two_damping_factors (b : ℝ) (hb : 0 < b) :
    (1 + b) * (1 + b ^ 2 / (b ^ 2 + 2 * b + 2)) = 2 * b + 2 / (b ^ 2 + 2 * b + 2) := by
  field_simp
  ring

/-- For b > 0, the denominator b² + 2b + 2 of the second correction in the damped iteration, minus 4b, equals (b − 1)² + 1. -/
theorem correction_denominator_sub_four_mul_doping_eq_square_add_one (b : ℝ) (hb : 0 < b) :
    b ^ 2 + 2 * b + 2 - 4 * b = (b - 1) ^ 2 + 1 := by
  ring

end IdentitiesForNewtonIterationOnThe
